import Mathlib

/-!
# Order in an L1₂ alloy: diffuse scattering and sensitivity to atomic displacements

An L1₂ alloy of A and B atoms scatters kinematically. Its cubic cell, of edge a, has one corner site and three face-centre sites, holding B with probabilities pb and pa. xs is the overall B fraction, and Ss is the order parameter S = pb − pa. With independent occupancies and no displacements, a site of occupancy p contributes p(1 − p) to the diffuse intensity, in units of the squared difference of the atomic amplitudes.

For independent Gaussian displacements with variance u² per Cartesian component, common to both species, ws is w = (2πu/a)². The intensity ratio R of the 100 and 200 reflections is proportional to S²D, where D = exp(3w) is its only factor depending on u. At fixed R, ln S is therefore −(ln D)/2 plus terms independent of u, and ∂/∂ln u = 2w ∂/∂w.
-/

open Real

namespace OrderInAnLAlloyDiffuse

/-- For positive B fraction x and order parameter S, with occupancies x + 3S/4 at the corner and x − S/4 at the three face centres, the sum of p(1 − p) over the four sites of a cell is 4x(1 − x) − 3S²/4. -/
theorem diffuse_sum_over_cell (xs Ss pa pb : ℝ) (hxs : 0 < xs) (hSs : 0 < Ss) (epa : pa = xs - Ss / 4)
    (epb : pb = xs + 3 * Ss / 4) :
    pb * (1 - pb) + 3 * pa * (1 - pa) = 4 * xs * (1 - xs) - 3 * Ss ^ 2 / 4 := by
  subst epb epa
  ring

/-- For w > 0, applying 2w d/dw to −ln(exp(3w))/2, the displacement term of ln S at fixed intensity ratio, gives −3w. -/
theorem log_sensitivity_of_order_to_displacement (ws : ℝ) (hws : 0 < ws) :
    2 * ws * deriv (fun ws ↦ (-log (exp (3 * ws))) / 2) ws = (-3) * ws := by
  have hder : HasDerivAt (fun ws ↦ (-log (exp (3 * ws))) / 2) _ ws :=
    (((hasDerivAt_id' _).const_mul 3).exp.log (by positivity)).fun_neg.div_const 2
  rw [hder.deriv]
  field_simp

end OrderInAnLAlloyDiffuse
